import Mathlib

/-!
# Coating of a narrow cylindrical hole by a precursor gas

A precursor gas coats the wall of a long, narrow cylindrical hole of diameter dd. Molecules collide only with the wall, unreacted ones leave it diffusely, and bound ones stay. The gas in the hole holds far fewer molecules than the coating. The wall binds at most q molecules per unit area, and t is the time since the exposure of the bare wall began.

In the first theorem, molecules react almost certainly on bare wall, so the coating ends at a sharp front at depth front. There f0 is the constant impingement rate at the mouth, in molecules per unit area and time.

In the second, bb is the reaction probability on bare wall, cov the filled fraction of the capacity q at a fixed place, and dose the number of molecules that have struck unit wall area there. Here f0 is the coefficient in dose = f0·t², so the local impingement rate is 2·f0·t.
-/

open Real

namespace CoatingOfANarrowCylindricalHole

/-- For a coating front at depth dd·√(2·f0·t/(3·q)), the number of molecules bound per unit time by newly coated wall equals the flow π·dd³·f0/(3·front) along the hole. -/
theorem front_uptake_rate_eq_molecular_flow (t dd f0 q front : ℝ) (ht : 0 < t) (hdd : 0 < dd) (hf0 : 0 < f0) (hq : 0 < q)
    (efront : front = dd * √(2 * f0 * t / (3 * q))) :
    π * dd * q * deriv (fun t ↦ dd * √(2 * f0 * t / (3 * q))) t = π * dd ^ 3 * f0 / (3 * front) := by
  subst efront
  have hder : HasDerivAt (fun t ↦ dd * √(2 * f0 * t / (3 * q))) _ t :=
    ((((hasDerivAt_id' _).const_mul (2 * f0)).div_const (3 * q)).sqrt (by positivity)).const_mul dd
  rw [hder.deriv]
  field_simp

/-- For a local dose f0·t², the coverage 1 − exp(−bb·dose/q) satisfies the uptake law: the number of molecules bound per unit wall area and time equals the reaction probability bb·(1 − cov) times the local impingement rate. -/
theorem exponential_coverage_satisfies_uptake_law_for_quadratic_dose (t f0 q bb dose cov : ℝ) (ht : 0 < t) (hf0 : 0 < f0) (hq : 0 < q) (hbb : 0 < bb)
    (edose : dose = f0 * t ^ 2) (ecov : cov = 1 - exp ((-bb) * dose / q)) :
    q * deriv (fun t ↦ 1 - exp ((-bb) * (f0 * t ^ 2) / q)) t = bb * (1 - cov) * deriv (fun t ↦ f0 * t ^ 2) t := by
  subst ecov edose
  have hder1 : HasDerivAt (fun t ↦ 1 - exp ((-bb) * (f0 * t ^ 2) / q)) _ t :=
    (((((hasDerivAt_id' _).fun_pow 2).const_mul f0).const_mul (-bb)).div_const q).exp.const_sub 1
  have hder2 : HasDerivAt (fun t ↦ f0 * t ^ 2) _ t :=
    ((hasDerivAt_id' _).fun_pow 2).const_mul f0
  rw [hder1.deriv, hder2.deriv]
  field_simp
  ring

end CoatingOfANarrowCylindricalHole
